import Mathlib

/-!
# Steps toward the phonon-limited mobility of a two-dimensional electron gas

A degenerate two-dimensional electron gas, with a Fermi distribution displaced by drift velocity v_d, scatters off equilibrium three-dimensional acoustic phonons at golden-rule rates. Sound is slow compared with the Fermi velocity. Balancing electric force against phonon drag gives the inverse mobility.

With phonon frequency ω and in-plane wave vector q, x = ħω/k_BT and d = (ħω − ħq·v_d)/k_BT; a is the lower electron state's drift-displaced energy, measured from the Fermi level, over k_BT. Write N(x) = 1/(eˣ − 1) and f(a) = 1/(eᵃ + 1).

Further, hb is ħ, mm the effective mass m, ee the elementary charge e, rr the mass density ρ, vv the sound velocity v, kf the Fermi wave number k_F, kt the thermal energy k_BT, QQ the phonon wave number Q, and th its angle θ to the plane's normal. Here ω = vQ, q = Q sin θ, and the sheet density is n_s = k_F²/2π.
-/

open Real

namespace StepsTowardThePhononLimitedMobility

/-- For positive x, a and d, the occupation factor for emission minus absorption, (N(x) + 1) f(a + d)(1 − f(a)) − N(x) f(a)(1 − f(a + d)), equals (N(d) − N(x))(f(a) − f(a + d)). -/
theorem net_emission_occupation_factor_factorises (x a d : ℝ) (hx : 0 < x) (ha : 0 < a) (hd : 0 < d) (hne : exp x - 1 ≠ 0)
    (hne1 : (exp x - 1) * (exp a + 1) ≠ 0) (hne2 : exp d - 1 ≠ 0) :
    (1 / (exp x - 1) + 1) * (1 - 1 / (exp a + 1)) / (exp (a + d) + 1) - (1 - 1 / (exp (a + d) + 1)) / ((exp x - 1) * (exp a + 1)) = (1 / (exp d - 1) - 1 / (exp x - 1)) * (1 / (exp a + 1) - 1 / (exp (a + d) + 1)) := by
  simp only [Real.exp_add, Real.exp_sub, Real.exp_neg]
  field_simp
  ring

/-- For x > 0, the Bose occupation satisfies −dN/dx = N(N + 1). -/
theorem neg_deriv_bose_occupation (x : ℝ) (hx : 0 < x) (hne : exp x - 1 ≠ 0) :
    -deriv (fun x ↦ 1 / (exp x - 1)) x = 1 / (exp x - 1) * (1 / (exp x - 1) + 1) := by
  have hder : HasDerivAt (fun x ↦ 1 / (exp x - 1)) _ x :=
    (hasDerivAt_const _ 1).fun_div ((hasDerivAt_id' _).exp.sub_const 1) hne
  rw [hder.deriv]
  field_simp
  ring

/-- The product of the force-balance prefactor πħ/(n_s e k_BT), the mode measure Q² sin θ/4π², the momentum weight q², the squared displacement amplitude times volume ħ/(2ρvQ), and the electron–hole phase-space factor m²ω/(π²ħ³k_F q), taken without its factor 1/√(1 − q²/4k_F²), equals m²Q³ sin²θ/(4π² e ρ ħ k_F³ k_BT). The sound velocity cancels from this product. -/
theorem inverse_mobility_integrand_factors_combine (th hb mm ee rr vv kf kt QQ : ℝ) (hth : 0 < th) (hhb : 0 < hb) (hmm : 0 < mm)
    (hee : 0 < ee) (hrr : 0 < rr) (hvv : 0 < vv) (hkf : 0 < kf) (hkt : 0 < kt) (hQQ : 0 < QQ)
    (hne : π ^ 2 * hb ^ 3 * kf * QQ * sin th ≠ 0) :
    π * hb / (kf ^ 2 / (2 * π) * ee * kt) * (QQ ^ 2 * sin th / (4 * π ^ 2)) * (QQ * sin th) ^ 2 * (hb / (2 * rr * vv * QQ)) * (mm ^ 2 * vv * QQ / (π ^ 2 * hb ^ 3 * kf * QQ * sin th)) = mm ^ 2 * QQ ^ 3 * (sin th) ^ 2 / (4 * π ^ 2 * ee * rr * hb * kf ^ 3 * kt) := by
  field_simp

end StepsTowardThePhononLimitedMobility
